import Mathlib

/-!
# Steady halogen coverage on silicon with desorption as SiX₂

Halogen atoms X reach a silicon surface with flux F (twice the molecular flux for X₂) and stick on vacant sites with probability s. There are N sites per area, randomly occupied. Halogen leaves only as SiX₂, at kNy² units per area and time, where y is the coverage and k the desorption constant. Under constant conditions, dy/dt = 2k[a(1 − y) − y²] with a = sF/(2kN), and qa is the steady coverage.

The desorption constant is assumed to follow an Arrhenius law: karr is k, gg its prefactor and en its barrier, both independent of temperature T, and bt = 1/(k_B T), with k_B Boltzmann's constant.

If instead an X₂ molecule needs two vacant sites at impact, the adsorption term becomes a(1 − y)², and qv is the steady coverage.
-/

open Real

namespace SteadyHalogenCoverageOnSiliconWith

/-- For a > 0, the derivative of the dimensionless net adsorption rate a(1 − y) − y² with respect to the coverage y equals −√(a² + 4a) at the steady coverage qa = (−a + √(a² + 4a))/2. -/
theorem net_rate_slope_at_steady_coverage (a qa : ℝ) (ha : 0 < a) (eqa : qa = ((-a) + √(a ^ 2 + 4 * a)) / 2) :
    -deriv (fun y ↦ a * (1 - y) - y ^ 2) qa = √(a ^ 2 + 4 * a) := by
  subst eqa
  have hder : HasDerivAt (fun y ↦ a * (1 - y) - y ^ 2) _ (((-a) + √(a ^ 2 + 4 * a)) / 2) :=
    (((hasDerivAt_id' _).const_sub 1).const_mul a).fun_sub ((hasDerivAt_id' _).fun_pow 2)
  rw [hder.deriv]
  ring

/-- For the desorption constant karr = gg·exp(−bt·en), minus its derivative with respect to bt, divided by karr, equals the barrier en. -/
theorem arrhenius_log_derivative_gives_barrier (bt en gg karr : ℝ) (hbt : 0 < bt) (hen : 0 < en) (hgg : 0 < gg)
    (ekarr : karr = gg * exp ((-bt) * en)) :
    (-deriv (fun bt ↦ gg * exp ((-bt) * en)) bt) / karr = en := by
  subst ekarr
  have hder : HasDerivAt (fun bt ↦ gg * exp ((-bt) * en)) _ bt :=
    ((hasDerivAt_id' _).fun_neg.mul_const en).exp.const_mul gg
  rw [hder.deriv]
  field_simp

/-- For a > 0, the coverage qv = √a/(1 + √a) satisfies a(1 − qv)² = qv², the steady halogen balance when adsorption needs two vacant sites. -/
theorem two_site_coverage_satisfies_steady_balance (a qv : ℝ) (ha : 0 < a) (eqv : qv = √a / (1 + √a)) :
    a * (1 - qv) ^ 2 = qv ^ 2 := by
  subst eqv
  field_simp
  rw [Real.sq_sqrt (by positivity)]
  ring

end SteadyHalogenCoverageOnSiliconWith
